import Mathlib

/-!
# Ratio of dielectric to NMR correlation times in a model of water

A rigid H–O–H molecule reorients in a liquid. Its dipole lies along the body z axis, and its proton–proton vector is perpendicular to z. τ₁ is the dipole's rank-1 correlation time, τ₂ the proton–proton vector's rank-2 (NMR) correlation time, and τ_D = τ₁/(1 − g) the dielectric time, with local-field parameter g. qq stands for the ratio q = τ_D/τ₂.

For axial rotational diffusion with g = 0, Dp is the diffusion coefficient D⊥ about axes perpendicular to z, and rho is D∥/D⊥, where D∥ is the coefficient about z. The expressions τ_D = 1/(2D⊥) and τ₂ = 1/(24D⊥) + 3/[8(D⊥ + 2D∥)] are taken as given.

For Poisson-distributed jumps through a fixed angle ph about uniformly random axes, combined with a local field, q = 3(3 + 2cos ph)/[5(1 − g)] is taken as given.
-/

open Real

namespace RatioOfDielectricToNmrCorrelation

/-- For axial diffusion with positive Dp and rho, the two terms of the proton–proton correlation time τ₂ add up to (5 + rho)/[12 Dp (1 + 2 rho)]. -/
theorem axial_proton_correlation_time_closed_form (Dp rho : ℝ) (hDp : 0 < Dp) (hrho : 0 < rho) :
    1 / (24 * Dp) + 3 / (8 * (Dp + 2 * rho * Dp)) = (5 + rho) / (12 * Dp * (1 + 2 * rho)) := by
  field_simp
  ring

/-- For axial diffusion with positive Dp and rho, the dielectric time 1/(2 Dp) divided by the proton–proton time τ₂ equals 6(1 + 2 rho)/(5 + rho), independent of Dp. -/
theorem axial_dielectric_to_nmr_time_ratio (Dp rho : ℝ) (hDp : 0 < Dp) (hrho : 0 < rho) :
    1 / (2 * Dp) / (1 / (24 * Dp) + 3 / (8 * (Dp + 2 * rho * Dp))) = 6 * (1 + 2 * rho) / (5 + rho) := by
  field_simp
  ring

/-- For positive qq, inserting rho = (5 qq − 6)/(12 − qq) into the axial-diffusion ratio 6(1 + 2 rho)/(5 + rho) returns qq, provided the denominators are nonzero. -/
theorem anisotropy_formula_reproduces_time_ratio (qq : ℝ) (hqq : 0 < qq) (hne : 5 + (5 * qq - 6) / (12 - qq) ≠ 0) (hne1 : 12 - qq ≠ 0) :
    6 * (1 + 2 * ((5 * qq - 6) / (12 - qq))) / (5 + (5 * qq - 6) / (12 - qq)) = qq := by
  field_simp
  ring

/-- For a positive jump angle ph and the local-field parameter g = (2/5)(1 − cos ph), the ratio q = 3(3 + 2cos ph)/[5(1 − g)] equals 3, provided its denominator is nonzero. -/
theorem jumps_with_matching_local_field_give_ratio_three (ph : ℝ) (hph : 0 < ph) (hne : 5 * (1 - 2 / 5 * (1 - cos ph)) ≠ 0) :
    3 * (3 + 2 * cos ph) / (5 * (1 - 2 / 5 * (1 - cos ph))) = 3 := by
  grind

end RatioOfDielectricToNmrCorrelation
